import Mathlib

/-!
# Shrinkage estimate of the linewidth offset of a new product

A new product in gate lithography has run in n lots. Its offset q is the mean deviation of the gate linewidth from target at the reference dose. Offsets in the product family are normally distributed with mean p and standard deviation t. Lot readings, corrected to the reference dose, equal q plus independent normal run errors of standard deviation s. Their average over the n lots is b, and r is the corrected reading of the next lot.

Given the n lots, q has mean mm (the shrinkage estimate) and variance VV; ww is the weight of b in mm. KK is the gain applied to r − mm when the next lot is included. The number g is a constant weight put on b in place of ww. The case considered is that of positive q, p, b, r, g, t, s and n.
-/

open Real

namespace ShrinkageEstimateOfTheLinewidthOffset

/-- The squared distances of the offset q from the family mean and from the product's own average, weighted by 1/t² and n/s², add up to (q − mm)²/VV plus a term free of q. -/
theorem posterior_exponent_complete_square (q p b t s n VV ww mm : ℝ) (hq : 0 < q) (hp : 0 < p) (hb : 0 < b) (ht : 0 < t)
    (hs : 0 < s) (hn : 0 < n) (eVV : VV = t ^ 2 * s ^ 2 / (n * t ^ 2 + s ^ 2))
    (eww : ww = n / (n + s ^ 2 / t ^ 2)) (emm : mm = p + ww * (b - p)) :
    (q - p) ^ 2 / t ^ 2 + n * (q - b) ^ 2 / s ^ 2 = (q - mm) ^ 2 / VV + (b - p) ^ 2 / (t ^ 2 + s ^ 2 / n) := by
  subst emm eww eVV
  field_simp
  ring

/-- For a positive weight g on the product's own average, the mean squared error g²s²/n + (1 − g)²t² equals VV plus (t² + s²/n)(g − ww)². -/
theorem mean_squared_error_for_positive_weight (t s n g VV ww : ℝ) (ht : 0 < t) (hs : 0 < s) (hn : 0 < n) (hg : 0 < g)
    (eVV : VV = t ^ 2 * s ^ 2 / (n * t ^ 2 + s ^ 2)) (eww : ww = n / (n + s ^ 2 / t ^ 2)) :
    g ^ 2 * s ^ 2 / n + (1 - g) ^ 2 * t ^ 2 = VV + (t ^ 2 + s ^ 2 / n) * (g - ww) ^ 2 := by
  subst eww eVV
  field_simp
  ring

/-- For a fixed product whose squared distance from the family mean is 2t² + s²/n, the shrinkage estimate has the same mean squared error as the product's own average, s²/n. -/
theorem shrinkage_error_eq_own_average_error_at_bound (t s n ww : ℝ) (ht : 0 < t) (hs : 0 < s) (hn : 0 < n)
    (eww : ww = n / (n + s ^ 2 / t ^ 2)) :
    ww ^ 2 * s ^ 2 / n + (1 - ww) ^ 2 * (2 * t ^ 2 + s ^ 2 / n) = s ^ 2 / n := by
  subst eww
  field_simp
  ring

/-- The ratio of the offset variance VV after n lots to the sum of VV and the run variance s² equals the gain KK = 1/(n + 1 + s²/t²). -/
theorem gain_eq_variance_ratio (t s n KK VV : ℝ) (ht : 0 < t) (hs : 0 < s) (hn : 0 < n)
    (eKK : KK = 1 / (n + 1 + s ^ 2 / t ^ 2)) (eVV : VV = t ^ 2 * s ^ 2 / (n * t ^ 2 + s ^ 2)) :
    VV / (VV + s ^ 2) = KK := by
  subst eVV eKK
  field_simp
  ring

/-- The shrinkage estimate computed from all n + 1 lots at once equals the estimate mm from the first n lots plus the gain KK times r − mm. -/
theorem recursive_update_eq_batch_estimate (p b t s n r KK ww mm : ℝ) (hp : 0 < p) (hb : 0 < b) (ht : 0 < t) (hs : 0 < s)
    (hn : 0 < n) (hr : 0 < r) (eKK : KK = 1 / (n + 1 + s ^ 2 / t ^ 2))
    (eww : ww = n / (n + s ^ 2 / t ^ 2)) (emm : mm = p + ww * (b - p)) :
    p + (n + 1) / (n + 1 + s ^ 2 / t ^ 2) * ((n * b + r) / (n + 1) - p) = mm + KK * (r - mm) := by
  subst emm eww eKK
  field_simp
  ring

end ShrinkageEstimateOfTheLinewidthOffset
